import Mathlib

/-!
# Rinsing three equal mixed tanks in series

Three perfectly mixed tanks of equal, constant liquid volume are connected in series and flushed at a constant volumetric flow rate. At time zero all three hold a dissolved contaminant at the same concentration, and from then on the feed is clean. The contaminant does not react or adsorb, and it is not released from surfaces.

The variable x is the time since the start of the rinse divided by the mean residence time in one tank, which is the volume of one tank divided by the flow rate. c1, c2 and c3 are the concentrations at x in the first, second and third tank, each divided by the common initial concentration. Rx is the contaminant mass still in the three tanks at x, divided by the initial mass in them.
-/

open Real

namespace RinsingThreeEqualMixedTanksIn

/-- The relative concentration e^(−x)·(1 + x) in the second tank satisfies that tank's mass balance: its derivative with respect to x is c1 − c2. -/
theorem second_tank_concentration_satisfies_mass_balance (x c1 c2 : ℝ) (hx : 0 < x) (ec1 : c1 = exp (-x)) (ec2 : c2 = exp (-x) * (1 + x)) :
    deriv (fun x ↦ exp (-x) * (1 + x)) x = c1 - c2 := by
  subst ec2 ec1
  have hder : HasDerivAt (fun x ↦ exp (-x) * (1 + x)) _ x :=
    (hasDerivAt_id' _).fun_neg.exp.fun_mul ((hasDerivAt_id' _).const_add 1)
  rw [hder.deriv]
  ring

/-- With the given concentrations in the three tanks, the average of c1, c2 and c3 equals the remaining mass fraction Rx = e^(−x)·(1 + 2x/3 + x²/6). -/
theorem mean_tank_concentration_eq_remaining_fraction (x Rx c1 c2 c3 : ℝ) (hx : 0 < x) (eRx : Rx = exp (-x) * (1 + 2 * x / 3 + x ^ 2 / 6))
    (ec1 : c1 = exp (-x)) (ec2 : c2 = exp (-x) * (1 + x))
    (ec3 : c3 = exp (-x) * (1 + x + x ^ 2 / 2)) :
    (c1 + c2 + c3) / 3 = Rx := by
  subst ec3 ec2 ec1 eRx
  ring

end RinsingThreeEqualMixedTanksIn
